import Mathlib

/-!
# Comb threshold of a driven plate with two coupled flexural modes

Two flexural modes of a plate, with ω₂ near 2ω₁, are driven at ω_d near ω₂. Their scaled envelopes obey

dA₁/dt = −(g1+i·e1)A₁ + conj(A₁)A₂,
dA₂/dt = −(g2+i·e2)A₂ − A₁² + F,

with constant drive F, damping rates g1, g2 > 0 and detunings e1 = ω₁−ω_d/2, e2 = ω₂−ω_d. In the locked steady state, n = 2|A₁|² > 0. Small disturbances proportional to exp(lam·t) require a determinant, taken as given, to vanish. Its quartic form is lam⁴+s3·lam³+s2·lam²+s1·lam+s0; the theorems take lam real.

The abbreviations are ss = g1+g2, ps = g2²+e2², ks = g1·ps/ss and bs = −2·e1·e2−ps−2·g1·g2. At the frequency-comb threshold a pair of roots is purely imaginary, which gives the threshold condition n·bs = ks·(ps+4·g1·g2−ks). The theorems are algebraic steps of this stability analysis.
-/

open Real

namespace CombThresholdOfADrivenPlate

/-- The determinant for small disturbances of the locked state expands to the monic quartic in lam with coefficients s3 = 2·ss, s2 = ps + 4·g1·g2 + 2·n, s1 = 2·g1·ps + 2·n·ss and s0 = n·(n + 2·g1·g2 − 2·e1·e2). -/
theorem stability_determinant_eq_quartic (g1 g2 n e1 e2 lam s0 ps ss s1 s2 s3 : ℝ) (hg1 : 0 < g1) (hg2 : 0 < g2) (hn : 0 < n)
    (es0 : s0 = n * (n + 2 * g1 * g2 - 2 * e1 * e2)) (eps : ps = g2 ^ 2 + e2 ^ 2)
    (ess : ss = g1 + g2) (es1 : s1 = 2 * g1 * ps + 2 * n * ss)
    (es2 : s2 = ps + 4 * g1 * g2 + 2 * n) (es3 : s3 = 2 * ss) :
    lam ^ 4 + s3 * lam ^ 3 + s2 * lam ^ 2 + s1 * lam + s0 = lam * (lam + 2 * g1) * ((lam + g2) ^ 2 + e2 ^ 2) + 2 * n * (lam + g1) * (lam + g2) + n ^ 2 - 2 * e1 * e2 * n := by
  subst es3 es2 es1 ess eps es0
  ring

/-- The right side of the threshold condition, ks·(ps + 4·g1·g2 − ks), equals g1·g2·ps·(ps + 4·g1·ss)/ss². -/
theorem threshold_condition_right_side_factored (g1 g2 e2 ps ss ks : ℝ) (hg1 : 0 < g1) (hg2 : 0 < g2) (eps : ps = g2 ^ 2 + e2 ^ 2)
    (ess : ss = g1 + g2) (eks : ks = g1 * ps / ss) :
    ks * (ps + 4 * g1 * g2 - ks) = g1 * g2 * ps * (ps + 4 * g1 * ss) / ss ^ 2 := by
  subst eks ess eps
  field_simp
  ring

/-- The Routh–Hurwitz determinant s1·s2·s3 − s1² − s3²·s0 of the quartic equals 4·ss² times the difference ks·(ps + 4·g1·g2 − ks) − n·bs between the two sides of the threshold condition. -/
theorem hurwitz_determinant_eq_scaled_threshold_difference (g1 g2 n e1 e2 ps bs ss ks s0 s1 s2 s3 : ℝ) (hg1 : 0 < g1) (hg2 : 0 < g2) (hn : 0 < n)
    (eps : ps = g2 ^ 2 + e2 ^ 2) (ebs : bs = (-2) * e1 * e2 - ps - 2 * g1 * g2)
    (ess : ss = g1 + g2) (eks : ks = g1 * ps / ss)
    (es0 : s0 = n * (n + 2 * g1 * g2 - 2 * e1 * e2)) (es1 : s1 = 2 * g1 * ps + 2 * n * ss)
    (es2 : s2 = ps + 4 * g1 * g2 + 2 * n) (es3 : s3 = 2 * ss) :
    s1 * s2 * s3 - s1 ^ 2 - s3 ^ 2 * s0 = 4 * ss ^ 2 * (ks * (ps + 4 * g1 * g2 - ks) - n * bs) := by
  subst es3 es2 es1 es0 eks ess ebs eps
  field_simp
  ring

end CombThresholdOfADrivenPlate
